import Mathlib

/-!
# Langmuir adsorption on sites with a uniform spread of binding energies

An ideal gas (pressure P, molecular mass ms, thermal energy kts = kT) adsorbs on independent Langmuir sites of area sgs. Binding energies ε are uniform between ε₀ and ε₀+Δ; u = (ε−ε₀)/kT, w = Δ/kT, and x = K₀P, with K₀ the weakest site's adsorption constant.

Kinetically, molecules stick with probability s, desorb at rate ν·exp(−ε/kT), react, and never hop; s, ν and the reaction rate constant are site-independent. rho is that constant divided by the weakest site's desorption rate. Without reaction, the coverage is θ = ln[(1+x·exp(w))/(1+x)]/w.

Statistically, M sites form an energy ladder with rungs j = 0,…,M−1 and r = exp(w/M); a molecule on rung j has equilibrium weight x·√r·rʲ. zs is an adsorbed molecule's partition function (internal motion and surface vibration) divided by a free molecule's internal one, hs is Planck's constant, and λ = hs/√(2π·ms·kts).
-/

open Real

namespace LangmuirAdsorptionOnSitesWithA

/-- The steady occupancy x/(x + rho + exp(−u)) of a site with reaction equals the site-independent factor x/(x + rho) times the Langmuir occupancy of that site with x replaced by x + rho. -/
theorem steady_occupancy_factors_into_shifted_langmuir (x u rho : ℝ) (hx : 0 < x) (hu : 0 < u) (hrho : 0 < rho) :
    x / (x + rho + exp (-u)) = x / (x + rho) * (x + rho) * exp u / (1 + (x + rho) * exp u) := by
  simp only [Real.exp_add, Real.exp_sub, Real.exp_neg]
  field_simp
  ring

/-- On a ladder of six sites with r² ≠ 1, the total weight of the configurations with two molecules divided by that of the configurations with one molecule is x·√r·(r⁶ − r)/(r² − 1). -/
theorem two_to_one_molecule_weight_ratio_on_six_site_ladder (x r : ℝ) (hx : 0 < x) (hr : 0 < r) (hne : r ^ 2 - 1 ≠ 0) :
    (x * √r) ^ 2 * (r + r ^ 2 + r ^ 3 + r ^ 4 + r ^ 5 + r * (r ^ 2 + r ^ 3 + r ^ 4 + r ^ 5) + r ^ 2 * (r ^ 3 + r ^ 4 + r ^ 5) + r ^ 3 * (r ^ 4 + r ^ 5) + r ^ 4 * r ^ 5) / (x * √r * (1 + r + r ^ 2 + r ^ 3 + r ^ 4 + r ^ 5)) = x * √r * (r ^ 6 - r) / (r ^ 2 - 1) := by
  field_simp
  ring

/-- The derivative of the coverage with respect to ln P, written as x·dθ/dx, equals the Langmuir occupancy of the strongest site minus that of the weakest, divided by w. -/
theorem coverage_log_pressure_slope_eq_occupancy_difference_div_width (x w : ℝ) (hx : 0 < x) (hw : 0 < w) :
    x * deriv (fun x ↦ log ((1 + x * exp w) / (1 + x)) / w) x = (x * exp w / (1 + x * exp w) - x / (1 + x)) / w := by
  have hder : HasDerivAt (fun x ↦ log ((1 + x * exp w) / (1 + x)) / w) _ x :=
    (((((hasDerivAt_id' _).mul_const (exp w)).const_add 1).fun_div ((hasDerivAt_id' _).const_add 1) (by positivity)).log (by positivity)).div_const w
  rw [hder.deriv]
  field_simp

/-- When ν/s takes the detailed-balance value (kts/hs)·sgs/(zs·λ²), the kinetic expression sgs/((ν/s)·√(2π·ms·kts)) for the prefactor of exp(ε₀/kT) in K₀ equals the statistical expression zs·λ³/kts. -/
theorem kinetic_and_statistical_prefactors_agree_under_detailed_balance (ms kts hs sgs zs : ℝ) (hms : 0 < ms) (hkts : 0 < kts) (hhs : 0 < hs) (hsgs : 0 < sgs)
    (hzs : 0 < zs) :
    sgs / (kts / hs * sgs / (zs * (hs / √(2 * π * ms * kts)) ^ 2) * √(2 * π * ms * kts)) = zs * (hs / √(2 * π * ms * kts)) ^ 3 / kts := by
  field_simp

end LangmuirAdsorptionOnSitesWithA
